import Mathlib

/-!
# Regular solutions and the partition coefficient of a solute

A solute B is distributed between a liquid and a substitutional solid solution with solvent A, in equilibrium at temperature T and fixed pressure. In either phase, atoms mix at random and each has z neighbours; eaa, eab and ebb are the energies of AA, AB and BB pairs in that phase, and x is the mole fraction of B. In atom counts, na and nb are the numbers of A and B atoms, and the mixing energy is z·(eab − (eaa + ebb)/2)·na·nb/(na + nb).

For the partition of B, H is the molar enthalpy of fusion of pure B, taken as constant, Tb its melting temperature and rr the gas constant. The solid is dilute in B and has the molar interaction parameter hs − T·ss, with constants hs and ss. The partition coefficient k is the mole fraction of B in the solid divided by that in the liquid, and γ is the activity coefficient of B in the liquid relative to pure liquid B.
-/

open Real

namespace RegularSolutionsAndThePartitionCoefficient

/-- The pair energy per atom of a random mixture, minus that of the unmixed pure components, equals z·(eab − (eaa + ebb)/2)·x·(1 − x). -/
theorem random_mixing_energy_eq_regular_solution_term (x eaa eab ebb z : ℝ) (hx : 0 < x) (hz : 0 < z) :
    z / 2 * ((1 - x) ^ 2 * eaa + 2 * x * (1 - x) * eab + x ^ 2 * ebb) - z / 2 * ((1 - x) * eaa + x * ebb) = z * (eab - (eaa + ebb) / 2) * x * (1 - x) := by
  ring

/-- When one B atom is added to na A atoms and nb B atoms, the factor na·nb/(na + nb) in the mixing energy grows by na²/((na + nb)·(na + nb + 1)). -/
theorem mixing_energy_factor_increment_on_adding_solute_atom (na nb : ℝ) (hna : 0 < na) (hnb : 0 < nb) :
    na * (nb + 1) / (na + nb + 1) - na * nb / (na + nb) = na ^ 2 / ((na + nb) * (na + nb + 1)) := by
  field_simp
  ring

/-- The fusion term minus the interaction term of the dilute solid, which is the expression for ln(k/γ), takes the form of a straight line in 1/T. Its slope is (H − hs)/rr and its intercept is (ss − H/Tb)/rr. -/
theorem dilute_partition_expression_linear_in_inverse_temperature (hs ss H T Tb rr : ℝ) (hH : 0 < H) (hT : 0 < T) (hTb : 0 < Tb) (hrr : 0 < rr) :
    H / rr * (1 / T - 1 / Tb) - (hs - T * ss) / (rr * T) = (H - hs) / (rr * T) + (ss - H / Tb) / rr := by
  field_simp
  ring

end RegularSolutionsAndThePartitionCoefficient
